import Mathlib

/-!
# The logistic law of a doped film with the Joglekar window

A film of thickness D has a doped layer of width xD in series with an undoped layer. Its resistance is Ra·x + Rb·(1−x), with Ra the fully doped and Rb the undoped resistance. The front between the layers is assumed to move with velocity μE·f(x), where μ is a constant dopant mobility, E the field in the doped layer and f(x) = 1−(2x−1)² the Joglekar window. For a current i, this gives the state equation dx/dt = 4i·x(1−x)/Qs, with the charge scale Qs = D²/(μ·Ra). In terms of the charge q passed since time t = 0, it reads dx/dq = 4x(1−x)/Qs.

The initial state is xa, and X is the logistic state xa·exp(4q/Qs)/(1−xa+xa·exp(4q/Qs)). Xt is this expression for the example charge q = sin(3t). The flux is the time integral of the voltage.
-/

open Real

namespace TheLogisticLawOfADoped

/-- For x > 0, the Joglekar window 1 − (2x − 1)² equals 4x(1 − x). -/
theorem joglekar_window_factorization (x : ℝ) (hx : 0 < x) :
    1 - (2 * x - 1) ^ 2 = 4 * x * (1 - x) := by
  ring

/-- At an interior state x, the derivative of the log-odds ln(x/(1 − x)) with respect to x is 1/(x(1 − x)). -/
theorem deriv_log_odds (x : ℝ) (hx : 0 < x) (hne : 1 - x ≠ 0) (hne1 : x * (1 - x) ≠ 0) :
    deriv (fun x ↦ log (x / (1 - x))) x = 1 / (x * (1 - x)) := by
  have hder : HasDerivAt (fun x ↦ log (x / (1 - x))) _ x :=
    ((hasDerivAt_id' _).fun_div ((hasDerivAt_id' _).const_sub 1) hne).log (by positivity)
  rw [hder.deriv]
  field_simp
  ring

/-- After a charge q > 0, the odds X/(1 − X) of the logistic state equal the initial odds xa/(1 − xa) times exp(4q/Qs), provided xa > 0 and neither xa nor X equals 1. -/
theorem odds_exponential_in_charge (xa q Qs X : ℝ) (hxa : 0 < xa) (hq : 0 < q) (hQs : 0 < Qs)
    (hne : 1 - xa + xa * exp (4 * q / Qs) ≠ 0) (hne1 : 1 - X ≠ 0) (hne2 : 1 - xa ≠ 0)
    (eX : X = xa * exp (4 * q / Qs) / (1 - xa + xa * exp (4 * q / Qs))) :
    X / (1 - X) = xa / (1 - xa) * exp (4 * q / Qs) := by
  subst eX
  grind

/-- For q > 0 and xa > 0, the logistic state satisfies dX/dq = 4X(1 − X)/Qs. -/
theorem logistic_state_solves_charge_equation (xa q Qs X : ℝ) (hxa : 0 < xa) (hq : 0 < q) (hQs : 0 < Qs)
    (hne : 1 - xa + xa * exp (4 * q / Qs) ≠ 0)
    (eX : X = xa * exp (4 * q / Qs) / (1 - xa + xa * exp (4 * q / Qs))) :
    deriv (fun q ↦ xa * exp (4 * q / Qs) / (1 - xa + xa * exp (4 * q / Qs))) q = 4 * X * (1 - X) / Qs := by
  subst eX
  have hder : HasDerivAt (fun q ↦ xa * exp (4 * q / Qs) / (1 - xa + xa * exp (4 * q / Qs))) _ q :=
    ((((hasDerivAt_id' _).const_mul 4).div_const Qs).exp.const_mul xa).fun_div (((((hasDerivAt_id' _).const_mul 4).div_const Qs).exp.const_mul xa).const_add (1 - xa)) hne
  rw [hder.deriv]
  field_simp

/-- At zero charge, the logistic state equals the initial state xa. -/
theorem logistic_state_at_zero_charge (xa Qs : ℝ) (hxa : 0 < xa) (hQs : 0 < Qs) (hne : 1 - xa + xa * exp (4 * 0 / Qs) ≠ 0) :
    xa * exp (4 * 0 / Qs) / (1 - xa + xa * exp (4 * 0 / Qs)) = xa := by
  norm_num

/-- For the charge sin(3t), whose current is i = 3cos(3t), the logistic state satisfies dXt/dt = 4i·Xt(1 − Xt)/Qs at times t > 0, provided xa > 0 and its denominator is nonzero. -/
theorem logistic_state_solves_time_equation_for_sinusoidal_charge (xa Qs t Xt : ℝ) (hxa : 0 < xa) (hQs : 0 < Qs) (ht : 0 < t)
    (hne : 1 - xa + xa * exp (4 * sin (3 * t) / Qs) ≠ 0)
    (eXt : Xt = xa * exp (4 * sin (3 * t) / Qs) / (1 - xa + xa * exp (4 * sin (3 * t) / Qs))) :
    deriv (fun t ↦ xa * exp (4 * sin (3 * t) / Qs) / (1 - xa + xa * exp (4 * sin (3 * t) / Qs))) t = 4 * 3 * cos (3 * t) * Xt * (1 - Xt) / Qs := by
  subst eXt
  have hder : HasDerivAt (fun t ↦ xa * exp (4 * sin (3 * t) / Qs) / (1 - xa + xa * exp (4 * sin (3 * t) / Qs))) _ t :=
    (((((hasDerivAt_id' _).const_mul 3).sin.const_mul 4).div_const Qs).exp.const_mul xa).fun_div ((((((hasDerivAt_id' _).const_mul 3).sin.const_mul 4).div_const Qs).exp.const_mul xa).const_add (1 - xa)) hne
  rw [hder.deriv]
  field_simp

/-- With initial state 0, the logistic expression gives an undoped fraction 1 − X equal to 1 for every charge q > 0. -/
theorem logistic_state_from_zero_stays_undoped (q Qs : ℝ) (hq : 0 < q) (hQs : 0 < Qs) (hne : 1 - 0 + 0 * exp (4 * q / Qs) ≠ 0) :
    1 - 0 * exp (4 * q / Qs) / (1 - 0 + 0 * exp (4 * q / Qs)) = 1 := by
  ring

/-- With initial state 1, the logistic expression equals 1 for every charge q > 0. -/
theorem logistic_state_from_one_stays_doped (q Qs : ℝ) (hq : 0 < q) (hQs : 0 < Qs) (hne : 1 - 1 + 1 * exp (4 * q / Qs) ≠ 0) :
    1 * exp (4 * q / Qs) / (1 - 1 + 1 * exp (4 * q / Qs)) = 1 := by
  field_simp
  ring

/-- For q > 0 and xa > 0, the derivative with respect to q of the flux Rb·q − (Rb − Ra)(Qs/4)·ln(1 − xa + xa·exp(4q/Qs)) equals the resistance Ra·X + Rb·(1 − X) at the logistic state. -/
theorem deriv_flux_eq_resistance (xa q Qs Ra Rb X : ℝ) (hxa : 0 < xa) (hq : 0 < q) (hQs : 0 < Qs) (hRa : 0 < Ra)
    (hRb : 0 < Rb) (hne : 1 - xa + xa * exp (4 * q / Qs) ≠ 0)
    (eX : X = xa * exp (4 * q / Qs) / (1 - xa + xa * exp (4 * q / Qs))) :
    deriv (fun q ↦ Rb * q - (Rb - Ra) * Qs / 4 * log (1 - xa + xa * exp (4 * q / Qs))) q = Ra * X + Rb * (1 - X) := by
  subst eX
  have hder : HasDerivAt (fun q ↦ Rb * q - (Rb - Ra) * Qs / 4 * log (1 - xa + xa * exp (4 * q / Qs))) _ q :=
    ((hasDerivAt_id' _).const_mul Rb).fun_sub (((((((hasDerivAt_id' _).const_mul 4).div_const Qs).exp.const_mul xa).const_add (1 - xa)).log hne).const_mul ((Rb - Ra) * Qs / 4))
  rw [hder.deriv]
  field_simp
  ring

end TheLogisticLawOfADoped
